import Mathlib

/-!
# Coupled diffusion of antimony and gallium in compensated silicon: identities for the harmonic mean

A compensated silicon layer holds dilute, singly ionised antimony donors and gallium acceptors, each at concentration c0; n0 is the intrinsic carrier density and G = 1 + c0/n0. The dopants diffuse and drift (Einstein relation, Boltzmann carriers, quasineutrality). Small concentration ripples u (donors) and v (acceptors), with s = (u+v)/2 and r = (u−v)/2, have fluxes −ddS(s′+Gr′) and −daS(s′−Gr′), primes denoting derivatives in position. Here ddS and daS are the positive donor and acceptor diffusivities, dmS is their arithmetic mean, dhS their harmonic mean, and dlS = (daS−ddS)/2. For large G, the slow relaxation mode has Gr/s → dlS/dmS and the fast mode has s/r → −dlS/dmS; these limits are taken as given. With immobile donors, vfro is the final ratio v/u. The theorems are algebraic steps in the analysis of these modes.
-/

open Real

namespace CoupledDiffusionOfAntimonyAndGallium

/-- The square of the arithmetic mean of the two diffusivities minus the square of their half difference equals their product. -/
theorem arithmetic_mean_sq_sub_half_difference_sq_eq_product (ddS daS dlS dmS : ℝ) (hddS : 0 < ddS) (hdaS : 0 < daS) (edlS : dlS = (daS - ddS) / 2)
    (edmS : dmS = (ddS + daS) / 2) :
    dmS ^ 2 - dlS ^ 2 = ddS * daS := by
  subst edmS edlS
  ring

/-- The harmonic mean of the two diffusivities equals their product divided by their arithmetic mean. -/
theorem harmonic_mean_eq_product_div_arithmetic_mean (ddS daS dhS dmS : ℝ) (hddS : 0 < ddS) (hdaS : 0 < daS)
    (edhS : dhS = 2 * ddS * daS / (ddS + daS)) (edmS : dmS = (ddS + daS) / 2) :
    dhS = ddS * daS / dmS := by
  subst edmS edhS
  field_simp

/-- The harmonic mean of the two diffusivities equals their arithmetic mean minus dlS²/dmS, the squared half difference divided by the arithmetic mean. -/
theorem harmonic_mean_eq_arithmetic_mean_sub_correction (ddS daS dhS dlS dmS : ℝ) (hddS : 0 < ddS) (hdaS : 0 < daS)
    (edhS : dhS = 2 * ddS * daS / (ddS + daS)) (edlS : dlS = (daS - ddS) / 2)
    (edmS : dmS = (ddS + daS) / 2) :
    dhS = dmS - dlS ^ 2 / dmS := by
  subst edmS edlS edhS
  field_simp
  ring

/-- The ripple ratio v/u = c0/(c0 + 2 n0) satisfies s = G r, the condition for zero acceptor flux, with s and r measured in units of the donor ripple u. -/
theorem frozen_ripple_ratio_satisfies_zero_acceptor_flux_condition (c0 n0 vfro : ℝ) (hc0 : 0 < c0) (hn0 : 0 < n0) (evfro : vfro = c0 / (c0 + 2 * n0)) :
    (1 + vfro) / 2 = (1 + c0 / n0) * (1 - vfro) / 2 := by
  subst evfro
  field_simp
  ring

/-- The donor diffusivity inferred by mistaking the harmonic mean for the arithmetic mean, 2 dhS − daS, equals daS (3 ddS − daS)/(ddS + daS). -/
theorem donor_diffusivity_inferred_by_mistaking_harmonic_for_arithmetic_mean (ddS daS dhS : ℝ) (hddS : 0 < ddS) (hdaS : 0 < daS)
    (edhS : dhS = 2 * ddS * daS / (ddS + daS)) :
    2 * dhS - daS = daS * (3 * ddS - daS) / (ddS + daS) := by
  subst edhS
  field_simp
  ring

/-- The quantity ddS (1 + dlS/dmS), which multiplies −s′ in the donor flux of the slow mode at large G, equals the harmonic mean of the diffusivities. -/
theorem slow_mode_donor_flux_coefficient_eq_harmonic_mean (ddS daS dhS dlS dmS : ℝ) (hddS : 0 < ddS) (hdaS : 0 < daS)
    (edhS : dhS = 2 * ddS * daS / (ddS + daS)) (edlS : dlS = (daS - ddS) / 2)
    (edmS : dmS = (ddS + daS) / 2) :
    ddS * (1 + dlS / dmS) = dhS := by
  subst edmS edlS edhS
  field_simp
  ring

/-- The quantity daS (1 − dlS/dmS), which multiplies −s′ in the acceptor flux of the slow mode at large G, equals the harmonic mean of the diffusivities. -/
theorem slow_mode_acceptor_flux_coefficient_eq_harmonic_mean (ddS daS dhS dlS dmS : ℝ) (hddS : 0 < ddS) (hdaS : 0 < daS)
    (edhS : dhS = 2 * ddS * daS / (ddS + daS)) (edlS : dlS = (daS - ddS) / 2)
    (edmS : dmS = (ddS + daS) / 2) :
    daS * (1 - dlS / dmS) = dhS := by
  subst edmS edlS edhS
  field_simp
  ring

/-- At s/r = −dlS/dmS, the large-G value for the fast mode, the ratio of donor to acceptor ripple u/v = (s/r + 1)/(s/r − 1) equals −ddS/daS, provided the denominator is nonzero. -/
theorem fast_mode_ripple_ratio_eq_neg_diffusivity_ratio (ddS daS dlS dmS : ℝ) (hddS : 0 < ddS) (hdaS : 0 < daS) (hne : (-dlS) / dmS - 1 ≠ 0)
    (edlS : dlS = (daS - ddS) / 2) (edmS : dmS = (ddS + daS) / 2) :
    (1 - dlS / dmS) / ((-dlS) / dmS - 1) = (-ddS) / daS := by
  subst edmS edlS
  grind

/-- The ratio of the arithmetic to the harmonic mean of the diffusivities equals the square of their sum divided by four times their product. -/
theorem ratio_of_arithmetic_to_harmonic_mean (ddS daS dhS dmS : ℝ) (hddS : 0 < ddS) (hdaS : 0 < daS)
    (edhS : dhS = 2 * ddS * daS / (ddS + daS)) (edmS : dmS = (ddS + daS) / 2) :
    dmS / dhS = (ddS + daS) ^ 2 / (4 * ddS * daS) := by
  subst edmS edhS
  field_simp
  ring

end CoupledDiffusionOfAntimonyAndGallium
